import Mathlib

/-!
# Areal hole density of a staggered-hole memory array with slits

A three-dimensional charge-trap memory array consists of identical blocks, repeated side by side and separated by slits. Each block has n rows of holes parallel to the slits, with n treated as a real number. The pitch p is the centre-to-centre distance of nearest holes, both within a row and between adjacent rows. Adjacent rows are shifted by p/2 along the slit, so their spacing is √3 p/2. The slit gap w is the centre-to-centre distance, normal to the slit, between the last row of one block and the first row of the next. The block period is then (n − 1) p √3/2 + w, and the areal hole density, in holes per unit of array area, is n divided by p times this period. The areal bit density is the hole density times the number of layers and the bits per cell.
-/

open Real

namespace ArealHoleDensityOfAStaggered

/-- The areal hole density equals 2/(√3 p²), the density of a staggered array without extra slit area, times n/(n + u). Here u = 2w/(√3 p) − 1 is the slit gap measured in row spacings, less one. -/
theorem hole_density_eq_gapless_density_mul_row_fraction (p w n : ℝ) (hp : 0 < p) (hw : 0 < w) (hn : 0 < n)
    (hne : p * ((n - 1) * p * √3 / 2 + w) ≠ 0) (hne1 : n + 2 * w / (√3 * p) - 1 ≠ 0) :
    n / (p * ((n - 1) * p * √3 / 2 + w)) = 2 / (√3 * p ^ 2) * n / (n + 2 * w / (√3 * p) - 1) := by
  field_simp
  ring

/-- At fixed pitch and number of rows, the response coefficient ∂ln D/∂ln w of the hole density D to the slit gap is minus the share of the block period taken by the gap. -/
theorem log_response_of_hole_density_to_slit_gap (p w n : ℝ) (hp : 0 < p) (hw : 0 < w) (hn : 0 < n)
    (hne : p * ((n - 1) * p * √3 / 2 + w) ≠ 0) (hne1 : (n - 1) * p * √3 / 2 + w ≠ 0) :
    w * deriv (fun w ↦ log (n / (p * ((n - 1) * p * √3 / 2 + w)))) w = (-w) / ((n - 1) * p * √3 / 2 + w) := by
  have hder : HasDerivAt (fun w ↦ log (n / (p * ((n - 1) * p * √3 / 2 + w)))) _ w :=
    ((hasDerivAt_const _ n).fun_div (((hasDerivAt_id' _).const_add ((n - 1) * p * √3 / 2)).const_mul p) hne).log (by positivity)
  rw [hder.deriv]
  field_simp
  ring

/-- At fixed pitch and slit gap, the derivative of the hole density with respect to the number of rows n is 2/(√3 p²) · u/(n + u)², where u = 2w/(√3 p) − 1. -/
theorem deriv_hole_density_wrt_row_number (p w n : ℝ) (hp : 0 < p) (hw : 0 < w) (hn : 0 < n)
    (hne : p * ((n - 1) * p * √3 / 2 + w) ≠ 0) (hne1 : (n + 2 * w / (√3 * p) - 1) ^ 2 ≠ 0) :
    deriv (fun n ↦ n / (p * ((n - 1) * p * √3 / 2 + w))) n = 2 / (√3 * p ^ 2) * (2 * w / (√3 * p) - 1) / (n + 2 * w / (√3 * p) - 1) ^ 2 := by
  have hder : HasDerivAt (fun n ↦ n / (p * ((n - 1) * p * √3 / 2 + w))) _ n :=
    (hasDerivAt_id' _).fun_div (((((((hasDerivAt_id' _).sub_const 1).mul_const p).mul_const (√3)).div_const 2).add_const w).const_mul p) hne
  rw [hder.deriv]
  field_simp
  ring

end ArealHoleDensityOfAStaggered
